import Mathlib

/-!
# Golden-rule decay rate of an electron in a two-dimensional electron gas: prefactor and small-angle screening

An electron in a two-dimensional parabolic band decays at zero temperature by exciting an electron–hole pair, transferring wave vector q and energy ω (om). Here ms is the mass m, ks the Fermi wave vector k_F, gs the spin–valley degeneracy g, hs is ħ, and x = q/(2k_F). Further, ħv_F = ħ²k_F/m, ε_F = ħ²k_F²/(2m), N₀ = gm/(2πħ²), and z is s = ω/(ħv_F q).

The Lindhard function is −N₀(R + iI), and w is N₀ times the Coulomb interaction screened in the random phase approximation. The golden-rule width is Γ = 2∫dω∫d²q/(2π)² |w|²I/N₀ times an energy-conserving delta function, whose angular integral is 2/(ħv_F qD), with D a dimensionless kinematic factor. For x much smaller than both 1 and the dimensionless Coulomb coupling, and s < 1, one takes R = 1, I = s/√(1 − s²) and |w|² = 1/(1 + I²).
-/

open Real

namespace GoldenRuleDecayRateOfAn

/-- For positive parameters and q = 2k_F x, the product of the factor 2, the radial measure q(dq/dx)/(2π)², 1/N₀, the angular factor 2/(ħv_F q) and s equals ω/(πgε_F x). This is the factor multiplying |w|²I/(sD) in the integrand of Γ over ω and x. -/
theorem golden_rule_prefactor_in_reduced_variables (x ms ks gs hs om : ℝ) (hx : 0 < x) (hms : 0 < ms) (hks : 0 < ks) (hgs : 0 < gs)
    (hhs : 0 < hs) (hom : 0 < om) :
    2 * (2 * ks * x) * (2 * ks) / (2 * π) ^ 2 / (gs * ms / (2 * π * hs ^ 2)) * 2 / (hs ^ 2 * ks / ms * 2 * ks * x) * om / (hs ^ 2 * ks / ms * 2 * ks * x) = om / (π * gs * (hs ^ 2 * ks ^ 2 / (2 * ms)) * x) := by
  field_simp

/-- For 0 < s < 1 and I = s/√(1 − s²), the small-x form 1/(1 + I²) of the squared screened interaction |w|² equals 1 − s². -/
theorem small_angle_screening_factor_eq_one_sub_s_sq (z : ℝ) (hz : 0 < z) (hne : 1 + (z / √(1 - z ^ 2)) ^ 2 ≠ 0) (hne1 : √(1 - z ^ 2) ≠ 0) :
    1 / (1 + (z / √(1 - z ^ 2)) ^ 2) = 1 - z ^ 2 := by
  grind

end GoldenRuleDecayRateOfAn
